import Mathlib

/-!
# Second-order gradient correction to the kinetic-energy density of an ideal Fermi gas

The ground state of an ideal Fermi gas (mass m, d dimensions, smooth potential V, chemical potential μ) is expanded to first order in λ=ħ²/m. Here aa=d/2, uu=u=μ−V>0, lapu=∇²u and gradu2=|∇u|². With φ(ν)=u^ν/Γ(ν+1), ph1, ph2, ph3 are φ(d/2−k)/φ(d/2) for k=1,2,3. The leading density n₀ is proportional to φ(d/2). The Wigner–Kirkwood corrections n₂ to the density and τ₂ to the kinetic-energy density τ (the Wigner function's p²/2m moment) are taken as given. Then τ₂−u·n₂ is the excess of τ over the Thomas–Fermi function of the full density, and corrRed=(τ₂−u·n₂)/(λn₀).

For a spin-polarized gas in a three-dimensional isotropic harmonic trap of angular frequency ω, x=μ/ħω=Mi+sg, with integer Mi≥2 and |sg|<1/2. In units of ħω, Olev is the grand potential summed over filled shells, and remd is Olev minus the Thomas–Fermi term −x⁴/24 and the gradient term x²/16; these three expressions are taken as given.
-/

open Real

namespace SecondOrderGradientCorrectionToThe

/-- In the classically allowed region, with ∇u ≠ 0, the excess (τ₂ − u·n₂)/(λn₀) reduces to ph1·∇²u/24 + ph2·|∇u|²/12. The coefficients 1/24 and 1/12 do not depend on the dimension. -/
theorem kinetic_excess_over_thomas_fermi (aa uu lapu gradu2 ph1 ph2 ph3 corrRed : ℝ) (haa : 0 < aa) (huu : 0 < uu)
    (hgradu2 : 0 < gradu2) (eph1 : ph1 = aa / uu) (eph2 : ph2 = (aa - 1) * ph1 / uu)
    (eph3 : ph3 = (aa - 2) * ph2 / uu)
    (ecorrRed : corrRed = (2 * aa - 1) * ph1 * lapu / 24 + 2 * aa * ph2 * gradu2 / 48 - uu * (ph2 * lapu / 12 + ph3 * gradu2 / 24)) :
    corrRed = ph1 * lapu / 24 + ph2 * gradu2 / 12 := by
  subst ecorrRed eph3 eph2 eph1
  field_simp
  ring

/-- For u > 0 and ∇u ≠ 0, adding λ∇²n₀/8 (the term that turns τ into the non-negative kinetic-energy density) to τ₂ − u·n₂ gives λ[(d − 2)/(24d)·|∇n₀|²/n₀ + ∇²n₀/6]. The identity is stated divided by λn₀, with ph1²·gradu2 standing for |∇n₀|²/n₀² and ph1·lapu + ph2·gradu2 for ∇²n₀/n₀. -/
theorem gradient_correction_in_terms_of_density (aa uu lapu gradu2 ph1 ph2 ph3 corrRed : ℝ) (haa : 0 < aa) (huu : 0 < uu)
    (hgradu2 : 0 < gradu2) (eph1 : ph1 = aa / uu) (eph2 : ph2 = (aa - 1) * ph1 / uu)
    (eph3 : ph3 = (aa - 2) * ph2 / uu)
    (ecorrRed : corrRed = (2 * aa - 1) * ph1 * lapu / 24 + 2 * aa * ph2 * gradu2 / 48 - uu * (ph2 * lapu / 12 + ph3 * gradu2 / 24)) :
    corrRed + (ph1 * lapu + ph2 * gradu2) / 8 = (2 * aa - 2) / (24 * 2 * aa) * ph1 ^ 2 * gradu2 + (ph1 * lapu + ph2 * gradu2) / 6 := by
  subst ecorrRed eph3 eph2 eph1
  field_simp
  ring

/-- In the harmonic trap, with M = Mi and σ = sg, the grand potential of the filled shells minus its Thomas–Fermi and gradient terms equals M²(σ²/4 − 1/48) + M(σ³/6 + σ/24) + σ⁴/24 − σ²/16, in units of ħω. -/
theorem harmonic_trap_grand_potential_shell_remainder (sg Mi Olev remd : ℝ) (hMi : 0 < Mi)
    (eOlev : Olev = Mi ^ 2 * (Mi ^ 2 - 1) / 8 - (Mi + sg) * (Mi ^ 3 - Mi) / 6)
    (eremd : remd = Olev + (Mi + sg) ^ 4 / 24 - (Mi + sg) ^ 2 / 16) :
    remd = Mi ^ 2 * (sg ^ 2 / 4 - 1 / 48) + Mi * (sg ^ 3 / 6 + sg / 24) + sg ^ 4 / 24 - sg ^ 2 / 16 := by
  subst eremd eOlev
  ring

end SecondOrderGradientCorrectionToThe
